import Mathlib

/-!
# Shot noise of an ideal junction diode at arbitrary bias

An ideal diode with one temperature and no series resistance carries the mean current I = i0·(exp u − 1), where u = q·v/th. Here i0 is the saturation current, q the elementary charge, v the bias voltage and th the thermal energy kT. The current is the difference of a forward flow i0·exp u and a reverse flow i0, assumed to be independent Poisson processes and the only noise sources. At fixed voltage each flow contributes 2q times its magnitude to the one-sided low-frequency current noise density, giving S_i = 2q·i0·(exp u + 1). The small-signal conductance is g = dI/dv. When a noiseless source instead supplies a forward current I, written x, the linearised low-frequency voltage noise density is S_i/g² = (2·th²/q)·(x + 2·i0)/(x + i0)². The theorems are algebra and calculus steps within this model.
-/

open Real

namespace ShotNoiseOfAnIdealJunction

/-- The shot noise of the two flows together, 2q·(i0·exp u + i0), equals 2q·(I + 2·i0), where I = i0·(exp u − 1) is the mean current. -/
theorem summed_flow_noise_in_terms_of_mean_current (q i0 u : ℝ) (hq : 0 < q) (hi0 : 0 < i0) :
    2 * q * (i0 * exp u + i0) = 2 * q * (i0 * (exp u - 1) + 2 * i0) := by
  ring

/-- The derivative of the ideal diode current I with respect to the voltage v is g = q·(I + i0)/th. -/
theorem small_signal_conductance_of_ideal_diode (th q i0 v : ℝ) (hth : 0 < th) (hq : 0 < q) (hi0 : 0 < i0) :
    deriv (fun v ↦ i0 * (exp (q * v / th) - 1)) v = q * (i0 * (exp (q * v / th) - 1) + i0) / th := by
  have hder : HasDerivAt (fun v ↦ i0 * (exp (q * v / th) - 1)) _ v :=
    ((((hasDerivAt_id' _).const_mul q).div_const th).exp.sub_const 1).const_mul i0
  rw [hder.deriv]
  ring

/-- At any bias, the Nyquist expression 4·th·g, with g taken at the operating point, minus 2qI equals the shot noise expression 2q·i0·(exp(q·v/th) + 1). -/
theorem nyquist_form_minus_two_q_current_eq_shot_noise (th q i0 v : ℝ) (hth : 0 < th) (hq : 0 < q) (hi0 : 0 < i0) :
    4 * th * deriv (fun v ↦ i0 * (exp (q * v / th) - 1)) v - 2 * q * i0 * (exp (q * v / th) - 1) = 2 * q * i0 * (exp (q * v / th) + 1) := by
  have hder : HasDerivAt (fun v ↦ i0 * (exp (q * v / th) - 1)) _ v :=
    ((((hasDerivAt_id' _).const_mul q).div_const th).exp.sub_const 1).const_mul i0
  rw [hder.deriv]
  field_simp
  ring

/-- At fixed forward current x > 0, the factor (x + 2·i0)/(x + i0)² of the low-frequency voltage noise has the derivative −2·i0/(x + i0)³ with respect to the saturation current i0 > 0. -/
theorem voltage_noise_factor_deriv_wrt_saturation_current (x i0 : ℝ) (hx : 0 < x) (hi0 : 0 < i0) :
    deriv (fun i0 ↦ (x + 2 * i0) / (x + i0) ^ 2) i0 = (-2) * i0 / (x + i0) ^ 3 := by
  have hder : HasDerivAt (fun i0 ↦ (x + 2 * i0) / (x + i0) ^ 2) _ i0 :=
    (((hasDerivAt_id' _).const_mul 2).const_add x).fun_div (((hasDerivAt_id' _).const_add x).fun_pow 2) (by positivity)
  rw [hder.deriv]
  field_simp
  ring

end ShotNoiseOfAnIdealJunction
